import Mathlib

/-!
# Ripple of a frequency-locked triangular ion-beam scan

An ion beam scans a square target of side Ws with triangular waveforms of frequencies ma/T along x and na/T along y. Here ma and na are coprime positive integers (positive reals in the theorems), and u is time divided by the period T. Unfolding the reversals gives straight-line motion with displacements 2·Ws·ma·u and 2·Ws·na·u. This line and its copies, shifted by multiples of 2·Ws along either axis, have spacing d = 2·Ws/√(ma² + na²).

The spot is a round Gaussian with standard deviation sig along each axis; it multiplies a cosine of wavenumber κ by exp(−κ²·sig²/2). Ignoring edges, the dose is a cosine series whose harmonic l (a positive real in the theorem) has wavenumbers l·π·na/Ws along x and l·π·ma/Ws along y. It is damped by q^(l²), where q is the first harmonic's damping factor. Comparing l² with 4 + 5(l − 2) bounds the harmonics l ≥ 2 by a geometric series.
-/

open Real

namespace RippleOfAFrequencyLockedTriangular

/-- Along the unfolded path, na times the x displacement minus ma times the y displacement has zero derivative with respect to the scaled time u. -/
theorem locking_combination_has_zero_time_derivative (u Ws ma na : ℝ) (hWs : 0 < Ws) (hma : 0 < ma) (hna : 0 < na) :
    deriv (fun u ↦ na * (2 * Ws * ma * u) - ma * (2 * Ws * na * u)) u = 0 := by
  have hder : HasDerivAt (fun u ↦ na * (2 * Ws * ma * u) - ma * (2 * Ws * na * u)) _ u :=
    (((hasDerivAt_id' _).const_mul (2 * Ws * ma)).const_mul na).fun_sub (((hasDerivAt_id' _).const_mul (2 * Ws * na)).const_mul ma)
  rw [hder.deriv]
  ring

/-- The Gaussian damping exponents κ²·sig²/2 of the first harmonic, with κ = π·na/Ws along x and κ = π·ma/Ws along y, add up to 2π²·sig²/d², where d = 2·Ws/√(ma² + na²) is the line spacing. -/
theorem damping_exponent_in_terms_of_line_spacing (sig Ws ma na : ℝ) (hsig : 0 < sig) (hWs : 0 < Ws) (hma : 0 < ma) (hna : 0 < na) :
    (π * na / Ws) ^ 2 * sig ^ 2 / 2 + (π * ma / Ws) ^ 2 * sig ^ 2 / 2 = 2 * π ^ 2 * sig ^ 2 / (2 * Ws / √(ma ^ 2 + na ^ 2)) ^ 2 := by
  field_simp
  rw [Real.sq_sqrt (by positivity)]
  ring

/-- The exponent l² of q in harmonic l, minus the exponent 4 + 5(l − 2) of the geometric comparison series, equals (l − 2)(l − 3). -/
theorem harmonic_exponent_minus_geometric_exponent_factors (l : ℝ) (hl : 0 < l) :
    l ^ 2 - (4 + 5 * (l - 2)) = (l - 2) * (l - 3) := by
  ring

end RippleOfAFrequencyLockedTriangular
